import Mathlib

/-!
# Incoherent transmission and a variance bound in a lossless disordered grating guide

A silicon grating guide with matched ends carries one forward and one backward mode. They are coupled by weak white-noise disorder with backscatter rate r per unit length. Absorption and radiation are set to zero, so the transmitted and reflected power fractions satisfy T + R = 1.

Adding powers instead of amplitudes gives a guide of length L the incoherent transmission 1/(1 + rL). In coherent transport, the variance V of ln T obeys dV/d(rL) = 2(1 − ⟨T⟩), and the disorder mean ⟨T⟩ is at most 1/(1 + rL). This gives V ≥ 2rL − 2 ln(1 + rL). These results are taken as given; the theorems check related algebra and calculus.

In the first theorem, x = rL₁ and y = rL₂ for sections of lengths L₁ and L₂. In the second, x = rL and log is the natural logarithm.
-/

open Real

namespace IncoherentTransmissionAndAVarianceBound

/-- For positive x and y, take the incoherent transmissions T₁ = 1/(1 + x) and T₂ = 1/(1 + y) and the reflections R₁ = 1 − T₁ and R₂ = 1 − T₂. If 1 − R₁R₂ is nonzero, T₁T₂/(1 − R₁R₂) equals 1/(1 + x + y), the incoherent transmission for the combined length. -/
theorem incoherent_transmission_of_joined_sections (x y : ℝ) (hx : 0 < x) (hy : 0 < y) (hne : 1 - (1 - 1 / (1 + x)) * (1 - 1 / (1 + y)) ≠ 0) :
    1 / (1 + x + y) = 1 / (1 + x) * (1 / (1 + y)) / (1 - (1 - 1 / (1 + x)) * (1 - 1 / (1 + y))) := by
  grind

/-- For x = rL > 0, the derivative with respect to x of 2x − 2 ln(1 + x), the expression for the lower bound on the variance of ln T, equals 2(1 − 1/(1 + x)), twice the incoherent reflection. -/
theorem deriv_of_variance_lower_bound_eq_twice_incoherent_reflection (x : ℝ) (hx : 0 < x) :
    deriv (fun x ↦ 2 * x - 2 * log (1 + x)) x = 2 * (1 - 1 / (1 + x)) := by
  have hder : HasDerivAt (fun x ↦ 2 * x - 2 * log (1 + x)) _ x :=
    ((hasDerivAt_id' _).const_mul 2).fun_sub ((((hasDerivAt_id' _).const_add 1).log (by positivity)).const_mul 2)
  rw [hder.deriv]
  ring

end IncoherentTransmissionAndAVarianceBound
